import Mathlib

/-!
# Current under a metal contact of finite length and the shift of its activation energy

An equipotential metal contact of width w and length L lies on a thin p-type layer of sheet resistance rs. The bias is small and the contact resistivity is ρc. The transfer length is lam = √(ρc/rs), so ρc = rs·lam², and a long contact has resistance R∞ = rs·lam/w. A current I₀ enters at the front edge; x is the distance from that edge. The layer's current I and its potential V relative to the metal are

I/I₀ = (exp(−x/lam) − r·exp(x/lam))/(1 − r),
V/I₀ = R∞·(exp(−x/lam) + r·exp(x/lam))/(1 − r),

where the constant r is fixed at the far edge. With u = L/lam, the condition I(L) = 0 gives r = exp(−2u) and contact resistance R∞·coth u. Because lam is thermally activated, the activation energy shifts from its long-contact value by D·u/sinh(2u), where D = 2·d(ln lam)/dβ and β = 1/kT.
-/

open Real

namespace CurrentUnderAMetalContactOf

/-- For positive x, lam, rs, w and r with r ≠ 1, the potential and current profiles, taken per unit entering current, satisfy Ohm's law in the layer: dV/dx = −(rs/w)·I. -/
theorem potential_profile_satisfies_ohms_law (x lam rs w r : ℝ) (hx : 0 < x) (hlam : 0 < lam) (hrs : 0 < rs) (hw : 0 < w) (hr : 0 < r)
    (hne : 1 - r ≠ 0) :
    deriv (fun x ↦ rs * lam / w * (exp ((-x) / lam) + r * exp (x / lam)) / (1 - r)) x = (-rs) / w * (exp ((-x) / lam) - r * exp (x / lam)) / (1 - r) := by
  have hder : HasDerivAt (fun x ↦ rs * lam / w * (exp ((-x) / lam) + r * exp (x / lam)) / (1 - r)) _ x :=
    ((((hasDerivAt_id' _).fun_neg.div_const lam).exp.fun_add (((hasDerivAt_id' _).div_const lam).exp.const_mul r)).const_mul (rs * lam / w)).div_const (1 - r)
  rw [hder.deriv]
  field_simp
  ring

/-- For positive x, lam, rs, w and r with r ≠ 1, the current and potential profiles, taken per unit entering current, satisfy charge conservation: dI/dx = −(w/ρc)·V, with ρc = rs·lam². -/
theorem current_profile_satisfies_charge_conservation (x lam rs w r : ℝ) (hx : 0 < x) (hlam : 0 < lam) (hrs : 0 < rs) (hw : 0 < w) (hr : 0 < r)
    (hne : 1 - r ≠ 0) :
    deriv (fun x ↦ (exp ((-x) / lam) - r * exp (x / lam)) / (1 - r)) x = (-w) / (rs * lam ^ 2) * (rs * lam / w) * (exp ((-x) / lam) + r * exp (x / lam)) / (1 - r) := by
  have hder : HasDerivAt (fun x ↦ (exp ((-x) / lam) - r * exp (x / lam)) / (1 - r)) _ x :=
    (((hasDerivAt_id' _).fun_neg.div_const lam).exp.fun_sub (((hasDerivAt_id' _).div_const lam).exp.const_mul r)).div_const (1 - r)
  rw [hder.deriv]
  field_simp
  ring

/-- For u > 0, the factor u/sinh(2u) in the activation energy shift has the derivative cosh(2u)·(tanh(2u) − 2u)/sinh²(2u) with respect to the reduced contact length u. -/
theorem derivative_of_activation_energy_shift_factor (u : ℝ) (hu : 0 < u) :
    deriv (fun u ↦ u / sinh (2 * u)) u = cosh (2 * u) * (tanh (2 * u) - 2 * u) / (sinh (2 * u)) ^ 2 := by
  have hder : HasDerivAt (fun u ↦ u / sinh (2 * u)) _ u :=
    (hasDerivAt_id' _).fun_div ((hasDerivAt_id' _).const_mul 2).sinh (by positivity)
  rw [hder.deriv]
  rw [Real.tanh_eq_sinh_div_cosh]
  field_simp

end CurrentUnderAMetalContactOf
